import Mathlib

/-!
# Field and bond energies in layered insulators

A layered insulator is a stack of cells with uniform polarisation along the normal; energies are per unit area. Three cells have thicknesses c1, c2, c3 and positive polarisations P1, P2, P3. Lt is their total thickness and e0 the vacuum permittivity. Without interface charges, zero total voltage sets the displacement field to Dm, the thickness-weighted mean polarisation.

Neighbouring cells are coupled by g/2 times the squared difference of their polarisations. At a bond inside a layer, dm and dp are the deviations of the lower and upper cell from the bulk polarisation. Around a cell to be deleted, p and q are the polarisation steps from the cell below to it and from it to the cell above.

In unpolarised LaAlO₃ with equally spaced charged planes, e0 times the field alternates between Dx + 2s above LaO and Dx above AlO₂, where 2s is the LaO charge per area.
-/

open Real

namespace FieldAndBondEnergiesInLayered

/-- At zero total voltage, the field energy of three cells is the thickness-weighted sum of their squared polarisations, minus the square of the thickness-weighted sum of polarisations over the total thickness, all divided by 2 e0. -/
theorem field_energy_of_three_cells_at_zero_voltage (e0 P1 P2 P3 c1 c2 c3 Lt Dm : ℝ) (he0 : 0 < e0) (hP1 : 0 < P1) (hP2 : 0 < P2)
    (hP3 : 0 < P3) (hc1 : 0 < c1) (hc2 : 0 < c2) (hc3 : 0 < c3) (eLt : Lt = c1 + c2 + c3)
    (eDm : Dm = (c1 * P1 + c2 * P2 + c3 * P3) / Lt) :
    (c1 * (Dm - P1) ^ 2 + c2 * (Dm - P2) ^ 2 + c3 * (Dm - P3) ^ 2) / (2 * e0) = (c1 * P1 ^ 2 + c2 * P2 ^ 2 + c3 * P3 ^ 2 - (c1 * P1 + c2 * P2 + c3 * P3) ^ 2 / Lt) / (2 * e0) := by
  subst eDm eLt
  field_simp
  ring

/-- Inserting a cell with the bulk polarisation into a bond changes the coupling energy by g times the product of the two neighbours' deviations from the bulk polarisation. -/
theorem bond_energy_change_on_inserting_bulk_cell (g dm dp : ℝ) (hg : 0 < g) :
    g / 2 * (dm ^ 2 + dp ^ 2 - (dm - dp) ^ 2) = g * dm * dp := by
  ring

/-- Deleting a cell and joining its two neighbours changes the coupling energy by g times the product of the two polarisation steps at that cell. -/
theorem bond_energy_change_on_deleting_cell (g p q : ℝ) (hg : 0 < g) :
    g / 2 * ((p + q) ^ 2 - p ^ 2 - q ^ 2) = g * p * q := by
  ring

/-- The mean square of the two alternating values of e0 times the field is the square of their mean, Dx + s, plus the constant s². -/
theorem mean_square_of_alternating_field (Dx s : ℝ) :
    ((Dx + 2 * s) ^ 2 + Dx ^ 2) / 2 = (Dx + s) ^ 2 + s ^ 2 := by
  ring

end FieldAndBondEnergiesInLayered
